import Mathlib

/-!
# Phosphorus–vacancy pairs in silicon: algebra of the mass-action quadratic

In silicon, a substitutional phosphorus atom and a vacancy on one of its four neighbouring sites form a pair, the E-centre. The premises are fixed dilute totals, equilibrium, no other complexes, one binding energy E_b, and only placement entropy.

The symbols a and v are the total phosphorus and vacancy concentrations, paired or free, and p is the pair concentration, so a − p and v − p are the free concentrations. The symbol u is 1/K, the reciprocal of the pairing constant K = (4/N_s)·exp(E_b/k_BT), with N_s the lattice site density and T the temperature. Each of a, v, p and u is positive, and s = a + v + u.

Mass action reads u·p = (a − p)(v − p). The associated quadratic is Q(p) = p² − s·p + a·v; pmin and pplus are its quadratic-formula expressions with the minus and plus sign.
-/

open Real

namespace PhosphorusVacancyPairsInSiliconAlgebra

/-- The product of the free phosphorus and free vacancy concentrations, minus u·p, equals the quadratic Q(p) = p² − s·p + a·v. -/
theorem mass_action_difference_eq_quadratic (a v u p s : ℝ) (ha : 0 < a) (hv : 0 < v) (hu : 0 < u) (hp : 0 < p) (es : s = a + v + u) :
    (a - p) * (v - p) - u * p = p ^ 2 - s * p + a * v := by
  subst es
  ring

/-- The discriminant s² − 4av of Q equals (a − v)² + 2u(a + v) + u². -/
theorem discriminant_in_terms_of_totals (a v u s : ℝ) (ha : 0 < a) (hv : 0 < v) (hu : 0 < u) (es : s = a + v + u) :
    s ^ 2 - 4 * a * v = (a - v) ^ 2 + 2 * u * (a + v) + u ^ 2 := by
  subst es
  ring

/-- The two candidate pair concentrations, pmin = (s − √(s² − 4av))/2 and pplus = (s + √(s² − 4av))/2, add up to s. -/
theorem candidate_pair_concentrations_sum_to_s (a v u s pmin pplus : ℝ) (ha : 0 < a) (hv : 0 < v) (hu : 0 < u) (es : s = a + v + u)
    (epmin : pmin = (s - √(s ^ 2 - 4 * a * v)) / 2)
    (epplus : pplus = (s + √(s ^ 2 - 4 * a * v)) / 2) :
    pmin + pplus = s := by
  subst epplus epmin es
  ring

/-- Evaluated at the total vacancy concentration v, the quadratic Q equals −u·v. -/
theorem quadratic_at_vacancy_total (a v u s : ℝ) (ha : 0 < a) (hv : 0 < v) (hu : 0 < u) (es : s = a + v + u) :
    v ^ 2 - s * v + a * v = (-u) * v := by
  subst es
  ring

/-- Evaluated at the total phosphorus concentration a, the quadratic Q equals −u·a. -/
theorem quadratic_at_phosphorus_total (a v u s : ℝ) (ha : 0 < a) (hv : 0 < v) (hu : 0 < u) (es : s = a + v + u) :
    a ^ 2 - s * a + a * v = (-u) * a := by
  subst es
  ring

end PhosphorusVacancyPairsInSiliconAlgebra
